import Mathlib

/-!
# Rectified diffusion of a driven gas bubble: linear stiffness and second-order threshold coefficient

A spherical bubble of isothermal ideal gas, equilibrium radius R₀, obeys the Rayleigh–Plesset equation in an incompressible, inviscid liquid (density ρ, surface tension σ, static pressure p₀), driven weakly below resonance by the pressure a·p₀·sin(ωt). Here aa is the relative radius change x = R/R₀−1, ss = 2σ/(R₀p₀), ks = 3+2·ss is the dimensionless stiffness, and Om = ρω²R₀²/p₀. To order a², the period averages are ⟨x²⟩ = msq·a² and ⟨x⟩ = mzero·a²; the expressions for msq and mzero are premises. With Henry's law at the wall and a thin diffusion layer, the bubble grows if the far-field gas concentration, relative to saturation at p₀, exceeds (1+ss)⟨1+x⟩/⟨(1+x)⁴⟩. To order a² this threshold is (1+ss)(1−3⟨x⟩−6⟨x²⟩), written as 1+ss−Gs·a².
-/

open Real

namespace RectifiedDiffusionOfADrivenGas

/-- The gas pressure minus the Laplace and static pressures, in units of p₀, is (1+ss)/(1+aa)³ − ss/(1+aa) − 1. Its derivative with respect to the relative radius change aa at equilibrium, aa = 0, is −ks = −(3+2·ss). -/
theorem net_pressure_slope_at_equilibrium_eq_neg_stiffness (ss ks : ℝ) (hss : 0 < ss) (hne : (1 + 0) ^ 3 ≠ 0) (eks : ks = 3 + 2 * ss) :
    deriv (fun aa ↦ (1 + ss) / (1 + aa) ^ 3 - ss / (1 + aa) - 1) 0 = -ks := by
  subst eks
  have hder : HasDerivAt (fun aa ↦ (1 + ss) / (1 + aa) ^ 3 - ss / (1 + aa) - 1) _ 0 :=
    (((hasDerivAt_const _ (1 + ss)).fun_div (((hasDerivAt_id' _).const_add 1).fun_pow 3) (by positivity)).fun_sub ((hasDerivAt_const _ ss).fun_div ((hasDerivAt_id' _).const_add 1) (by positivity))).sub_const 1
  rw [hder.deriv]
  ring

/-- Given the coefficients msq = 1/(2(ks−Om)²) and mzero = (6+5·ss−Om/2)·msq/ks of a² in ⟨x²⟩ and ⟨x⟩, the coefficient (1+ss)(3·mzero+6·msq) of −a² in the threshold concentration equals Gs = 3(1+ss)(24+18·ss−Om)/(4·ks·(ks−Om)²). -/
theorem threshold_coefficient_from_mean_displacements (ss Om ks Gs msq mzero : ℝ) (hss : 0 < ss) (hOm : 0 < Om)
    (hne : 4 * ks * (ks - Om) ^ 2 ≠ 0) (hne1 : 2 * (ks - Om) ^ 2 ≠ 0) (eks : ks = 3 + 2 * ss)
    (eGs : Gs = 3 * (1 + ss) * (24 + 18 * ss - Om) / (4 * ks * (ks - Om) ^ 2))
    (emsq : msq = 1 / (2 * (ks - Om) ^ 2))
    (emzero : mzero = (6 + 5 * ss - Om / 2) / ks * msq) :
    (1 + ss) * (3 * mzero + 6 * msq) = Gs := by
  subst emzero emsq eGs eks
  field_simp
  ring

end RectifiedDiffusionOfADrivenGas
